import Mathlib

/-!
# Premelted films: distance to the solidus and dispersion forces

A liquid film lies on a solid below the melting point Tₘ of the pure solvent.

For an alloy, solid and liquid are ideal solutions. xs is the mole fraction of solute in the solid, and ks is the partition coefficient, the ratio of solute fractions in solid and liquid at dilute equilibrium. ee stands for exp(−(L/R)(1/T − 1/Tₘ)), with L the solvent's molar heat of melting. Forming one mole of liquid of the most favourable composition costs −RT ln[(1 − xs)·ee + xs/ks]. This cost is zero on the solidus, at the solute fraction (1 − ee)/(1/ks − ee).

For dispersion forces, all atoms attract by the same pair energy −C/r⁶. rs, rl and ro are the number densities of the solid, the film and the outer medium. The film of thickness h then has an energy per area W/h², where W is πC/12 times a combination of density products.
-/

open Real

namespace PremeltedFilmsDistanceToTheSolidus

/-- The argument of the logarithm in the cost of forming liquid equals one minus (1/ks − ee) times the distance of the solute fraction xs below its solidus value. -/
theorem log_argument_eq_one_sub_solidus_distance (ee ks xs : ℝ) (hee : 0 < ee) (hks : 0 < ks) (hxs : 0 < xs) (hne : 1 / ks - ee ≠ 0) :
    (1 - xs) * ee + xs / ks = 1 - (1 / ks - ee) * ((1 - ee) / (1 / ks - ee) - xs) := by
  grind

/-- The combination of density products in W equals the density difference between solid and film times that between film and outer medium. -/
theorem density_products_eq_mul_of_differences (rs rl ro : ℝ) (hrs : 0 < rs) (hrl : 0 < rl) (hro : 0 < ro) :
    rs * rl + ro * rl - rs * ro - rl ^ 2 = (rs - rl) * (rl - ro) := by
  ring

end PremeltedFilmsDistanceToTheSolidus
